import Mathlib

/-!
# Axial oxygen profile of a Czochralski silicon crystal as the melt depth falls

A Czochralski silicon crystal of radius aa·Rs grows from a well-mixed melt in a flat-bottomed cylindrical crucible of radius Rs. At solidified fraction g the depth is Hs(1−g). Let u be the melt's oxygen concentration over its saturation value. Oxygen enters through the wetted area Acs with scaled flux kcs(1−u) and evaporates from the free area Afs with scaled flux kss·u (kcs, kss: transfer coefficients). The crystal incorporates k times the melt concentration. With b = 2Hs/Rs, w = 1+b(1−g), lam = kss(1−aa²)/kcs and ep = (speed of depth decrease)/kcs, the balance is

ep(1−g)du/dg = w − (w+lam)u + ep(1−k)u.

Its quasi-steady solution (ep=0) is uq, also written ufinal; rat is uq relative to its value at the crystal's head (g=0). The coefficient ss drives the relative deviation of u from uq. Finally, lamfl is a g-dependent lam for holding u at ustar = 1/(1+q), with q>0.
-/

open Real

namespace AxialOxygenProfileOfACzochralski

/-- At the scaled concentration ufinal = 1/(1 + kss(1−aa²)/(kcs(1 + 2Hs(1−g)/Rs))), the oxygen supplied by the crucible bottom and wetted side wall equals the oxygen evaporating from the ring between crystal and wall. -/
theorem quasi_steady_supply_equals_evaporation (g aa Rs Hs kcs kss Acs Afs ufinal : ℝ) (hg : 0 < g) (haa : 0 < aa) (hRs : 0 < Rs)
    (hHs : 0 < Hs) (hkcs : 0 < kcs) (hkss : 0 < kss)
    (hne : 1 + kss * (1 - aa ^ 2) / (kcs * (1 + 2 * Hs * (1 - g) / Rs)) ≠ 0)
    (hne1 : kcs * (1 + 2 * Hs * (1 - g) / Rs) ≠ 0)
    (eAcs : Acs = π * Rs ^ 2 + 2 * π * Rs * Hs * (1 - g))
    (eAfs : Afs = π * Rs ^ 2 - π * (aa * Rs) ^ 2)
    (eufinal : ufinal = 1 / (1 + kss * (1 - aa ^ 2) / (kcs * (1 + 2 * Hs * (1 - g) / Rs)))) :
    kcs * Acs * (1 - ufinal) = kss * Afs * ufinal := by
  subst eufinal eAfs eAcs
  grind

/-- At constant b and lam, the derivative of the quasi-steady concentration w/(w+lam) with respect to the solidified fraction g is −b·lam/(w+lam)². -/
theorem quasi_steady_profile_slope (g b lam w : ℝ) (hg : 0 < g) (hb : 0 < b) (hlam : 0 < lam)
    (hne : 1 + b * (1 - g) + lam ≠ 0) (hne1 : (w + lam) ^ 2 ≠ 0) (ew : w = 1 + b * (1 - g)) :
    deriv (fun g ↦ (1 + b * (1 - g)) / (1 + b * (1 - g) + lam)) g = (-b) * lam / (w + lam) ^ 2 := by
  subst ew
  have hder : HasDerivAt (fun g ↦ (1 + b * (1 - g)) / (1 + b * (1 - g) + lam)) _ g :=
    ((((hasDerivAt_id' _).const_sub 1).const_mul b).const_add 1).fun_div (((((hasDerivAt_id' _).const_sub 1).const_mul b).const_add 1).add_const lam) hne
  rw [hder.deriv]
  ring

/-- The quasi-steady concentration at solidified fraction g, divided by its value at g = 0, is w(1+b+lam)/((1+b)(w+lam)). -/
theorem quasi_steady_ratio_to_head_value (g b lam w rat uq : ℝ) (hg : 0 < g) (hb : 0 < b) (hlam : 0 < lam)
    (hne : (1 + b) * (w + lam) ≠ 0) (hne1 : w + lam ≠ 0)
    (hne2 : (1 + b * (1 - 0)) / (1 + b * (1 - 0) + lam) ≠ 0)
    (hne3 : 1 + b * (1 - 0) + lam ≠ 0) (ew : w = 1 + b * (1 - g))
    (erat : rat = w * (1 + b + lam) / ((1 + b) * (w + lam))) (euq : uq = w / (w + lam)) :
    uq / ((1 + b * (1 - 0)) / (1 + b * (1 - 0) + lam)) = rat := by
  subst euq erat ew
  field_simp
  ring

/-- For lam = 0, that is without evaporation, the expression for the quasi-steady concentration relative to its head value equals 1. -/
theorem ratio_to_head_value_is_one_without_evaporation (g b : ℝ) (hg : 0 < g) (hb : 0 < b) (hne : (1 + b) * (1 + b * (1 - g) + 0) ≠ 0) :
    (1 + b * (1 - g)) * (1 + b + 0) / ((1 + b) * (1 + b * (1 - g) + 0)) = 1 := by
  grind

/-- The coefficient 1 − k − (1−g)(d uq/dg)/uq, which drives the relative deviation from the quasi-steady profile, equals 1 − k + ((w−1)/w)·lam/(w+lam). -/
theorem deviation_driving_coefficient_closed_form (g b lam k w ss uq : ℝ) (hg : 0 < g) (hb : 0 < b) (hlam : 0 < lam) (hk : 0 < k)
    (hne : w + lam ≠ 0) (hne1 : w ≠ 0) (hne2 : uq ≠ 0) (hne3 : 1 + b * (1 - g) + lam ≠ 0)
    (ew : w = 1 + b * (1 - g)) (ess : ss = 1 - k + (w - 1) / w * lam / (w + lam))
    (euq : uq = w / (w + lam)) :
    1 - k - (1 - g) * deriv (fun g ↦ (1 + b * (1 - g)) / (1 + b * (1 - g) + lam)) g / uq = ss := by
  subst euq ess ew
  have hder : HasDerivAt (fun g ↦ (1 + b * (1 - g)) / (1 + b * (1 - g) + lam)) _ g :=
    ((((hasDerivAt_id' _).const_sub 1).const_mul b).const_add 1).fun_div (((((hasDerivAt_id' _).const_sub 1).const_mul b).const_add 1).add_const lam) hne3
  rw [hder.deriv]
  field_simp
  ring

/-- With lamfl = ((1−ustar)/ustar)·w + ep(1−k), the constant concentration ustar satisfies (w+lamfl)·ustar = w + ep(1−k)·ustar, which is the oxygen balance with du/dg = 0. -/
theorem evaporation_schedule_balances_constant_concentration (g b ep k q ustar w lamfl : ℝ) (hg : 0 < g) (hb : 0 < b) (hep : 0 < ep) (hk : 0 < k)
    (hq : 0 < q) (eustar : ustar = 1 / (1 + q)) (ew : w = 1 + b * (1 - g))
    (elamfl : lamfl = (1 - ustar) / ustar * w + ep * (1 - k)) :
    (w + lamfl) * ustar = w + ep * (1 - k) * ustar := by
  subst elamfl ew eustar
  field_simp
  ring

end AxialOxygenProfileOfACzochralski
